import Mathlib

/-!
# Electron tunnelling and the resonance of a carbon nanotube

A vibrating carbon nanotube carries a quantum dot with one nondegenerate level, holding 0 or 1 electron at zero bias. Electrons tunnel at an energy-independent total rate g, and the tube vibrates at angular frequency w. An added electron pulls on the tube with a force F. ħg, ħw and the level shift due to the vibration are small compared with the thermal energy. The delayed response of the occupation then adds F²S·g/(g² + w²) to the viscous coefficient, where S is the magnitude of the slope of the Fermi function in energy.

As the level moves from far away to the Fermi level, the resonance frequency drops by D and the full width at half maximum of the squared amplitude grows by W, both in ordinary frequency. For a small shift and a narrow resonance, F² is proportional to D + W²/(4D) at fixed temperature, effective mass and far-off resonance frequency.
-/

open Real

namespace ElectronTunnellingAndTheResonanceOf

/-- The factor g/(g² + w²) in the electron-induced damping has the same value at the tunnel rate w²/g as at the tunnel rate g. -/
theorem damping_factor_same_at_two_tunnel_rates (g w : ℝ) (hg : 0 < g) (hw : 0 < w) :
    w ^ 2 / g / ((w ^ 2 / g) ^ 2 + w ^ 2) = g / (g ^ 2 + w ^ 2) := by
  field_simp
  ring

/-- At fixed broadening W, the relative change of D + W²/(4D), to which the squared force is proportional, per relative change of the frequency drop D is (1 − r²)/(1 + r²) to first order, with r = W/(2D). -/
theorem log_sensitivity_of_squared_force_to_frequency_drop (D W : ℝ) (hD : 0 < D) (hW : 0 < W) :
    D * deriv (fun D ↦ log (D + W ^ 2 / (4 * D))) D = (1 - (W / (2 * D)) ^ 2) / (1 + (W / (2 * D)) ^ 2) := by
  have hder : HasDerivAt (fun D ↦ log (D + W ^ 2 / (4 * D))) _ D :=
    ((hasDerivAt_id' _).fun_add ((hasDerivAt_const _ (W ^ 2)).fun_div ((hasDerivAt_id' _).const_mul 4) (by positivity))).log (by positivity)
  rw [hder.deriv]
  field_simp
  ring

end ElectronTunnellingAndTheResonanceOf
